import Mathlib

/-!
# Apparent enthalpy of vaporisation of a monomer–dimer vapour

Ideal monomer and dimer vapours, with partial pressures p₁, p₂, total pressure p and mole fractions y₁, y₂, are in equilibrium with one pure condensed phase whose Gibbs energy is independent of pressure. The constant positive enthalpies to form a mole of monomer and of dimer vapour are g and k. With x = 1/(RT), p₁ = a1·exp(−g·x) and p₂ = a2·exp(−k·x). The apparent enthalpy is H_app = −d ln p/dx.

The ratio p₁/p₂ is r, so y₁ = r/(1+r). In the temperature derivative, t = RT and a1 instead denotes the prefactor of this ratio: r = a1·exp(−(g−k)/t).

For a measuring window with end ratios r_a and r_b, w = ln(r_b/r_a), and r is taken at the window's midpoint in 1/T, so r_a = r·exp(−w/2) and r_b = r·exp(w/2). The chord of the vapour-pressure plot gives the enthalpy k + ((g−k)/w)·ln((1+r_b)/(1+r_a)).
-/

open Real

namespace ApparentEnthalpyOfVaporisationOfA

/-- The apparent enthalpy −d ln p/dx, with x = 1/(RT), equals (g·p₁ + k·p₂)/(p₁ + p₂), the mean of the monomer and dimer enthalpies weighted by their mole fractions. -/
theorem apparent_enthalpy_eq_mole_fraction_weighted_mean (x g k a1 a2 : ℝ) (hx : 0 < x) (hg : 0 < g) (hk : 0 < k) (ha1 : 0 < a1) (ha2 : 0 < a2) :
    -deriv (fun x ↦ log (a1 * exp ((-g) * x) + a2 * exp ((-k) * x))) x = (g * a1 * exp ((-g) * x) + k * a2 * exp ((-k) * x)) / (a1 * exp ((-g) * x) + a2 * exp ((-k) * x)) := by
  have hder : HasDerivAt (fun x ↦ log (a1 * exp ((-g) * x) + a2 * exp ((-k) * x))) _ x :=
    ((((hasDerivAt_id' _).const_mul (-g)).exp.const_mul a1).fun_add (((hasDerivAt_id' _).const_mul (-k)).exp.const_mul a2)).log (by positivity)
  rw [hder.deriv]
  ring

/-- At fixed midpoint ratio r, the derivative of the chord's logarithmic term ln(1+r_b) − ln(1+r_a) with respect to the width w, taken at w = 0, equals the midpoint monomer mole fraction r/(1+r). -/
theorem chord_log_term_deriv_at_zero_width_eq_monomer_fraction (r : ℝ) (hr : 0 < r) :
    deriv (fun w ↦ log (1 + r * exp (w / 2)) - log (1 + r * exp ((-w) / 2))) 0 = r / (1 + r) := by
  have hder : HasDerivAt (fun w ↦ log (1 + r * exp (w / 2)) - log (1 + r * exp ((-w) / 2))) _ 0 :=
    (((((hasDerivAt_id' _).div_const 2).exp.const_mul r).const_add 1).log (by positivity)).fun_sub (((((hasDerivAt_id' _).fun_neg.div_const 2).exp.const_mul r).const_add 1).log (by positivity))
  rw [hder.deriv]
  simp
  ring

/-- Counting the vapour as pure dimer overstates its content of monomer units by the fraction 2p/(p₁ + 2p₂) − 1. Written as 2(1+r)/(r+2) − 1, this fraction equals r/(2+r). -/
theorem pure_dimer_count_fractional_overestimate (r : ℝ) (hr : 0 < r) :
    2 * (1 + r) / (r + 2) - 1 = r / (2 + r) := by
  field_simp
  ring

end ApparentEnthalpyOfVaporisationOfA
